import Mathlib

/-!
# Two-electron spin–orbit and spin–spin constants of the 1s2p ³P term from two orbitals

To first order in the Breit–Pauli operators, the 1s2p ³P levels J = 0, 1, 2 of a two-electron ion with nuclear charge Z shift by α²[(A₁+A₂)(−2,−1,1) + B₀(10,−5,1)] (atomic units, LS coupling, electron magnetic anomaly omitted). A₁ is the nuclear spin–orbit constant, A₂ the two-electron spin–orbit constant and B₀ the spin–spin constant.

The spatial state is the antisymmetrised product of normalised orbitals g ∝ exp(−ka·r) and f ∝ (x+iy)·exp(−la·r). The exchange density ρ = gf = C(x+iy)·exp(−(ka+la)r), with C² = ka³·la⁵/(2π²), has Coulomb potential φ. Write tf = la/(ka+la) and wf = ⟨f|r⁻³|f⟩ = la³/3.

Taken as given are A₂ = −(3/4)(M+2Nf) and B₀ = M/10, with direct integral M = wf(1−tf)³(1+3tf) and exchange integral Nf = ka∫(ρ*φ/r)d³r. The latter reduces to a prefactor times a dimensionless radial integral, whose value 15/8 is also taken as given.
-/

open Real

namespace TwoElectronSpinOrbitAndSpin

/-- For positive exponents, the product of ka, C², the factor 4π/3 from the potential φ, the angular integral 8π/3 and the scale factor 1/(ka+la)⁶ equals 16·ka⁴·la⁵/(9(ka+la)⁶). This is the prefactor of the spin–orbit exchange integral. -/
theorem exchange_integral_prefactor (ka la : ℝ) (hka : 0 < ka) (hla : 0 < la) :
    ka * ka ^ 3 * la ^ 5 / (2 * π ^ 2) * (4 * π / 3) * (8 * π / 3) / (ka + la) ^ 6 = 16 * ka ^ 4 * la ^ 5 / (9 * (ka + la) ^ 6) := by
  field_simp
  ring

/-- For positive exponents, the prefactor 16·ka⁴·la⁵/(9(ka+la)⁶) times the radial value 15/8 equals the closed form Nf = 10·wf·tf²(1−tf)⁴ of the exchange integral. -/
theorem exchange_prefactor_times_radial_value_eq_closed_form (ka la tf wf Nf : ℝ) (hka : 0 < ka) (hla : 0 < la) (etf : tf = la / (ka + la))
    (ewf : wf = la ^ 3 / 3) (eNf : Nf = 10 * wf * tf ^ 2 * (1 - tf) ^ 4) :
    16 * ka ^ 4 * la ^ 5 / (9 * (ka + la) ^ 6) * 15 / 8 = Nf := by
  subst eNf ewf etf
  field_simp
  ring

/-- At the hydrogenic exponents ka = Z and la = Z/2, with Z > 0, the closed form of the two-electron spin–orbit constant A₂ = −(3/4)(M+2Nf) equals −47Z³/1458. -/
theorem two_electron_spin_orbit_constant_at_hydrogenic_exponents (Z : ℝ) (hZ : 0 < Z) :
    (-3) * ((Z / 2) ^ 3 / 3 * (1 - Z / 2 / (Z + Z / 2)) ^ 3 * (1 + 3 * (Z / 2 / (Z + Z / 2))) + 2 * (10 * ((Z / 2) ^ 3 / 3) * (Z / 2 / (Z + Z / 2)) ^ 2 * (1 - Z / 2 / (Z + Z / 2)) ^ 4)) / 4 = (-47) * Z ^ 3 / 1458 := by
  field_simp
  ring

/-- At the hydrogenic exponents ka = Z and la = Z/2, with Z > 0, the closed form of the spin–spin constant B₀ = M/10 equals Z³/405. -/
theorem spin_spin_constant_at_hydrogenic_exponents (Z : ℝ) (hZ : 0 < Z) :
    (Z / 2) ^ 3 / 3 * (1 - Z / 2 / (Z + Z / 2)) ^ 3 * (1 + 3 * (Z / 2 / (Z + Z / 2))) / 10 = Z ^ 3 / 405 := by
  field_simp
  ring

end TwoElectronSpinOrbitAndSpin
